import Mathlib

/-!
# Resonance Denominators in the Optomechanical Damping of a Disk

A gallium arsenide disk carries an optical whispering-gallery mode, driven by a laser, and a radial breathing mode. Light acts on the motion through dispersive coupling alone, and the coupling is weak. sW is the mechanical angular frequency, sk the total photon (energy) decay rate of the optical mode, and sD the detuning, laser minus cavity angular frequency, with the static shift from the mean light force included in the cavity frequency.

The optomechanical energy damping rate is g²·sk·(1/D₊ − 1/D₋), where g is the single-photon coupling times the square root of the photon number, D₊ = sk²/4 + (sD + sW)² and D₋ = sk²/4 + (sD − sW)².

y = −sD/sW is the red detuning in units of the mechanical frequency, used for a disk with sk/2 = sW.
-/

open Real

namespace ResonanceDenominatorsInTheOptomechanicalDamping

/-- The difference 1/D₊ − 1/D₋ in the damping rate equals −4 times the detuning times the mechanical frequency, divided by D₊D₋. -/
theorem resonance_term_difference_eq_single_fraction (sW sk sD : ℝ) (hsW : 0 < sW) (hsk : 0 < sk) (hne : sk ^ 2 / 4 + (sD + sW) ^ 2 ≠ 0)
    (hne1 : sk ^ 2 / 4 + (sD - sW) ^ 2 ≠ 0)
    (hne2 : (sk ^ 2 / 4 + (sD + sW) ^ 2) * (sk ^ 2 / 4 + (sD - sW) ^ 2) ≠ 0) :
    1 / (sk ^ 2 / 4 + (sD + sW) ^ 2) - 1 / (sk ^ 2 / 4 + (sD - sW) ^ 2) = (-4) * sD * sW / ((sk ^ 2 / 4 + (sD + sW) ^ 2) * (sk ^ 2 / 4 + (sD - sW) ^ 2)) := by
  field_simp
  ring

/-- When half the photon decay rate equals the mechanical frequency, the product D₊D₋, in units of the fourth power of that frequency, is 4 + y⁴ at red detuning y. -/
theorem resonance_denominator_product_at_half_decay_rate_eq_frequency (y : ℝ) (hy : 0 < y) :
    (1 + (1 - y) ^ 2) * (1 + (1 + y) ^ 2) = 4 + y ^ 4 := by
  ring

end ResonanceDenominatorsInTheOptomechanicalDamping
